import Mathlib

/-!
# Rate equations for NF₂ formed from NF₃

In a uniform, closed gas parcel of fixed volume and temperature, NF₃ breaks up to NF₂ with rate constant k1, and NF₂ is consumed with rate constant k2. Both steps are first order and irreversible, the rate constants do not change in time, and no other reaction forms or consumes either species.

t is the time since the start. cA and cB are the concentrations of NF₃ and NF₂ at time t, and c0 is the initial concentration of NF₃. dk = k2 − k1 is used where k2 > k1, and g = k1 − k2 where k1 > k2. The ratio [NF₂]/[NF₃] at time t is rg for k2 > k1 with initial value r0, and rq for k1 > k2 with no NF₂ at the start. cB also refers to a start without NF₂.
-/

open Real

namespace RateEquationsForNfFormedFrom

/-- For k2 > k1, the ratio [NF₂]/[NF₃] given by an exponential approach from r0 to k1/dk satisfies the rate equation dr/dt = k1 − dk·r. -/
theorem radical_to_parent_ratio_satisfies_rate_equation (k1 dk t r0 rg : ℝ) (hk1 : 0 < k1) (hdk : 0 < dk) (ht : 0 < t) (hr0 : 0 < r0)
    (erg : rg = k1 / dk + (r0 - k1 / dk) * exp ((-dk) * t)) :
    deriv (fun t ↦ k1 / dk + (r0 - k1 / dk) * exp ((-dk) * t)) t = k1 - dk * rg := by
  subst erg
  have hder : HasDerivAt (fun t ↦ k1 / dk + (r0 - k1 / dk) * exp ((-dk) * t)) _ t :=
    (((hasDerivAt_id' _).const_mul (-dk)).exp.const_mul (r0 - k1 / dk)).const_add (k1 / dk)
  rw [hder.deriv]
  field_simp
  ring

/-- For k2 > k1, the NF₂ concentration given by the difference of two exponentials has a time derivative equal to the rate of formation from NF₃, k1·cA, minus the rate of loss, k2·cB. -/
theorem radical_concentration_satisfies_rate_equation (k1 dk t c0 cA k2 cB : ℝ) (hk1 : 0 < k1) (hdk : 0 < dk) (ht : 0 < t) (hc0 : 0 < c0)
    (ecA : cA = c0 * exp ((-k1) * t)) (ek2 : k2 = k1 + dk)
    (ecB : cB = c0 * k1 / dk * (exp ((-k1) * t) - exp ((-k2) * t))) :
    deriv (fun t ↦ c0 * k1 / dk * (exp ((-k1) * t) - exp ((-(k1 + dk)) * t))) t = k1 * cA - k2 * cB := by
  subst ecB ek2 ecA
  have hder : HasDerivAt (fun t ↦ c0 * k1 / dk * (exp ((-k1) * t) - exp ((-(k1 + dk)) * t))) _ t :=
    (((hasDerivAt_id' _).const_mul (-k1)).exp.fun_sub ((hasDerivAt_id' _).const_mul (-(k1 + dk))).exp).const_mul (c0 * k1 / dk)
  rw [hder.deriv]
  field_simp
  ring

/-- For k1 > k2, the ratio [NF₂]/[NF₃] given by k1·(exp(g·t) − 1)/g satisfies the rate equation dr/dt = k1 + g·r. -/
theorem ratio_satisfies_rate_equation_when_parent_decays_faster (k1 t g rq : ℝ) (hk1 : 0 < k1) (ht : 0 < t) (hg : 0 < g)
    (erq : rq = k1 * (exp (g * t) - 1) / g) :
    deriv (fun t ↦ k1 * (exp (g * t) - 1) / g) t = k1 + g * rq := by
  subst erq
  have hder : HasDerivAt (fun t ↦ k1 * (exp (g * t) - 1) / g) _ t :=
    ((((hasDerivAt_id' _).const_mul g).exp.sub_const 1).const_mul k1).div_const g
  rw [hder.deriv]
  field_simp
  ring

end RateEquationsForNfFormedFrom
